import Mathlib

/-!
# Position and ion velocity in a slab plasma with constant-frequency collisions

A steady, quasineutral plasma slab has isothermal electrons of temperature T_e (in energy units), without inertia or friction, and cold, singly charged positive ions of mass M. Electron impact creates the ions at rest with the uniform frequency ν_iz, and neutrals at rest slow them with the constant collision frequency ν_m. The ion drift velocity u is zero at the centre, x = 0, and reaches the Bohm speed u_B = √(T_e/M) at the sheath edge.

In the theorems, w = u/u_B is the scaled ion velocity and q = 1 + ν_m/ν_iz is the collision parameter. Ion conservation and the force balances give the scaled distance from the centre, ν_iz·x/u_B, the derivative (1 − w²)/(1 + q·w²) with respect to w.
-/

open Real

namespace PositionAndIonVelocityInA

/-- The derivative of the scaled distance with respect to the scaled ion velocity, (1 − w²)/(1 + q·w²), is the sum of the constant −1/q and the fraction (1 + 1/q)/(1 + q·w²). -/
theorem position_derivative_eq_constant_add_fraction (w q : ℝ) (hw : 0 < w) (hq : 0 < q) :
    (1 - w ^ 2) / (1 + q * w ^ 2) = (-1) / q + (1 + 1 / q) / (1 + q * w ^ 2) := by
  field_simp
  ring

/-- The expression (1 + 1/q)·arctan(√q·w)/√q − w/q for the scaled distance from the centre has the derivative (1 − w²)/(1 + q·w²) with respect to the scaled ion velocity w. -/
theorem deriv_scaled_position_wrt_velocity (w q : ℝ) (hw : 0 < w) (hq : 0 < q) :
    deriv (fun w ↦ (1 + 1 / q) * arctan (√q * w) / √q - w / q) w = (1 - w ^ 2) / (1 + q * w ^ 2) := by
  have hder : HasDerivAt (fun w ↦ (1 + 1 / q) * arctan (√q * w) / √q - w / q) _ w :=
    ((((hasDerivAt_id' _).const_mul (√q)).arctan.const_mul (1 + 1 / q)).div_const (√q)).fun_sub ((hasDerivAt_id' _).div_const q)
  rw [hder.deriv]
  field_simp
  rw [Real.sq_sqrt (by positivity)]
  ring

end PositionAndIonVelocityInA
